import Mathlib

/-!
# Voigt–Reuss gap of a cubic polycrystal and the biaxial modulus of a film

A polycrystal consists of perfectly bonded, randomly oriented grains of one linearly elastic cubic crystal and is macroscopically isotropic. The symbols a11, a12 and a44 are the crystal's elastic constants c₁₁, c₁₂ and c₄₄, with c₄₄ multiplying the engineering shear strain. The effective shear modulus lies between the Reuss bound gRs = 5c₄₄(c₁₁ − c₁₂)/(4c₄₄ + 3(c₁₁ − c₁₂)) and the Voigt bound gVs = (c₁₁ − c₁₂ + 3c₄₄)/5; these expressions are taken as given.

The polycrystal is then modelled as a homogeneous isotropic film with effective bulk modulus kk = K and effective shear modulus gg = G. Under equal biaxial in-plane strain, with no shear strain and a stress-free top surface, the in-plane stress divided by the in-plane strain is the biaxial modulus 6GK/(K + 4G/3), also taken as given.
-/

open Real

namespace VoigtReussGapOfACubic

/-- For positive c₁₁, c₁₂ and c₄₄ with 4c₄₄ + 3(c₁₁ − c₁₂) ≠ 0, the Voigt shear modulus minus the Reuss shear modulus equals 3(c₁₁ − c₁₂ − 2c₄₄)² / (5[4c₄₄ + 3(c₁₁ − c₁₂)]). -/
theorem voigt_reuss_shear_gap (a11 a12 a44 gRs gVs : ℝ) (ha11 : 0 < a11) (ha12 : 0 < a12) (ha44 : 0 < a44)
    (hne : 4 * a44 + 3 * (a11 - a12) ≠ 0) (hne1 : 5 * (4 * a44 + 3 * (a11 - a12)) ≠ 0)
    (egRs : gRs = 5 * a44 * (a11 - a12) / (4 * a44 + 3 * (a11 - a12)))
    (egVs : gVs = (a11 - a12 + 3 * a44) / 5) :
    gVs - gRs = 3 * (a11 - a12 - 2 * a44) ^ 2 / (5 * (4 * a44 + 3 * (a11 - a12))) := by
  subst egVs egRs
  grind

/-- For positive bulk modulus K and shear modulus G, the derivative of the biaxial modulus 6GK/(K + 4G/3) with respect to G at fixed K equals 6(K/(K + 4G/3))². -/
theorem biaxial_modulus_deriv_wrt_shear_modulus (kk gg : ℝ) (hkk : 0 < kk) (hgg : 0 < gg) :
    deriv (fun gg ↦ 6 * gg * kk / (kk + 4 * gg / 3)) gg = 6 * (kk / (kk + 4 * gg / 3)) ^ 2 := by
  have hder : HasDerivAt (fun gg ↦ 6 * gg * kk / (kk + 4 * gg / 3)) _ gg :=
    (((hasDerivAt_id' _).const_mul 6).mul_const kk).fun_div ((((hasDerivAt_id' _).const_mul 4).div_const 3).const_add kk) (by positivity)
  rw [hder.deriv]
  field_simp
  ring

end VoigtReussGapOfACubic
